import Mathlib

/-!
# Wilks' two-sided tolerance limits: mean coverage and limiting failure probability

Take n ≥ 2 independent readings from one population with a continuous distribution function, with n fixed in advance. The coverage C is the fraction of the population between the smallest and largest reading. Its density is n(n − 1)c^(n−2)(1 − c) for 0 < c < 1, and integrating c times this density gives the mean coverage n(n − 1)(1/n − 1/(n + 1)). In the first theorem, the sample size n is treated as a positive real number.

A sample fails if C is below a required fraction p = 1 − q, fixed in advance. This has probability p^(n−1)(1 + (n − 1)q). As q → 0 and n → ∞ with nq → x, it tends to (1 + x)exp(−x). In the second theorem, x is this limit of the sample size times the permitted uncovered fraction q.
-/

open Real

namespace WilksTwoSidedToleranceLimitsMean

/-- For n > 0, the expression n(n − 1)(1/n − 1/(n + 1)) for the mean coverage equals (n − 1)/(n + 1). -/
theorem mean_coverage_expression_simplifies (n : ℝ) (hn : 0 < n) :
    n * (n - 1) * (1 / n - 1 / (n + 1)) = (n - 1) / (n + 1) := by
  field_simp
  ring

/-- For x > 0, the derivative of the limiting failure probability (1 + x)exp(−x) with respect to x is −x·exp(−x). -/
theorem deriv_limiting_failure_probability (x : ℝ) (hx : 0 < x) :
    deriv (fun x ↦ (1 + x) * exp (-x)) x = (-x) * exp (-x) := by
  have hder : HasDerivAt (fun x ↦ (1 + x) * exp (-x)) _ x :=
    ((hasDerivAt_id' _).const_add 1).fun_mul (hasDerivAt_id' _).fun_neg.exp
  rw [hder.deriv]
  ring

end WilksTwoSidedToleranceLimitsMean
